import Mathlib

/-!
# Centrifugal distortion constants of a diatomic rotor and the Kratzer potential

A diatomic molecule (¹Σ state) vibrates and rotates in one Born–Oppenheimer potential. Bs is the equilibrium rotational constant and Ws the harmonic vibration constant, both wavenumbers. For bond length r with equilibrium value rₑ, x = (r−rₑ)/rₑ is the relative stretch and z = r/rₑ. With rotational quantum number J, put X = J(J+1) and lam = 4·Bs²·X/Ws².

In units of hc·a₀, where a₀ = Ws²/(4·Bs), the effective potential is u = w(x) + lam/(1+x)², with bond potential w = x² + a1·x³ + a2·x⁴ + …. Its minimum lies at x₀ = lam + b2·lam² + b3·lam³ + …. The minimum value u₀ gives the quartic, sextic and octic distortion constants through a₀u₀ = Bs·X − Dₑ·X² + Hₑ·X³ + Lₑ·X⁴ + …. The vibration–rotation constant is αₑ.

The Kratzer potential is w = x²/(1+x)². In its levels, ε = Bs/Ws and nv = v+½, with vibrational quantum number v.
-/

open Real

namespace CentrifugalDistortionConstantsOfADiatomic

/-- With the stretch coefficients b2 = −(3/2)(2 + a1) and b3 = 6 − 2·a2 + (9/2)(1 + a1)(2 + a1), the combination 6·b2 − 2·b3 − 4, which is the coefficient of lam³ in du₀/dlam, equals −(52 + 36·a1 + 9·a1² − 4·a2). -/
theorem cubic_coefficient_of_minimum_energy_slope (a1 a2 b2 b3 : ℝ) (eb2 : b2 = (-3) * (2 + a1) / 2)
    (eb3 : b3 = 6 - 2 * a2 + 9 * (1 + a1) * (2 + a1) / 2) :
    6 * b2 - 2 * b3 - 4 = -(52 + 36 * a1 + 9 * a1 ^ 2 - 4 * a2) := by
  subst eb3 eb2
  ring

/-- For positive Bs and Ws, the factor a₀·(4·Bs²/Ws²)⁴, which converts the coefficient of lam⁴ in u₀ into the octic constant Lₑ, equals 64·Bs⁷/Ws⁶. -/
theorem octic_constant_prefactor (Bs Ws : ℝ) (hBs : 0 < Bs) (hWs : 0 < Ws) :
    Ws ^ 2 / (4 * Bs) * (4 * Bs ^ 2 / Ws ^ 2) ^ 4 = 64 * Bs ^ 7 / Ws ^ 6 := by
  field_simp
  ring

/-- For positive Bs and Ws, with Dₑ = 4·Bs³/Ws² and αₑ = −6·Bs²(1 + a1)/Ws inserted, the two expressions for the sextic constant Hₑ agree: [2Dₑ/(3·Ws²)](12·Bs² − αₑ·Ws) = 16·Bs⁵(3 + a1)/Ws⁴. -/
theorem two_forms_of_sextic_constant_agree (Bs Ws a1 : ℝ) (hBs : 0 < Bs) (hWs : 0 < Ws) :
    2 * (4 * Bs ^ 3 / Ws ^ 2) / (3 * Ws ^ 2) * (12 * Bs ^ 2 - (-6) * Bs ^ 2 * (1 + a1) / Ws * Ws) = 16 * Bs ^ 5 * (3 + a1) / Ws ^ 4 := by
  field_simp
  ring

/-- For positive x and lam, the derivative of the Kratzer effective potential (x² + lam)/(1 + x)² with respect to the stretch x is 2(x − lam)/(1 + x)³. -/
theorem kratzer_effective_potential_derivative (x lam : ℝ) (hx : 0 < x) (hlam : 0 < lam) :
    deriv (fun x ↦ (x ^ 2 + lam) / (1 + x) ^ 2) x = 2 * (x - lam) / (1 + x) ^ 3 := by
  have hder : HasDerivAt (fun x ↦ (x ^ 2 + lam) / (1 + x) ^ 2) _ x :=
    (((hasDerivAt_id' _).fun_pow 2).add_const lam).fun_div (((hasDerivAt_id' _).const_add 1).fun_pow 2) (by positivity)
  rw [hder.deriv]
  field_simp
  ring

/-- For positive lam, the Kratzer effective potential takes the value lam/(1 + lam) at its stationary point x = lam. -/
theorem kratzer_effective_potential_at_stationary_point (lam : ℝ) (hlam : 0 < lam) :
    (lam ^ 2 + lam) / (1 + lam) ^ 2 = lam / (1 + lam) := by
  field_simp
  ring

/-- For positive lam and z, the Kratzer effective potential at x = z − 1 equals 1 − 2/z + (1 + lam)/z², a constant plus a Coulomb term and an inverse-square term. -/
theorem kratzer_effective_potential_coulomb_form (lam z : ℝ) (hlam : 0 < lam) (hz : 0 < z) (hne : (1 + (z - 1)) ^ 2 ≠ 0) :
    ((z - 1) ^ 2 + lam) / (1 + (z - 1)) ^ 2 = 1 - 2 / z + (1 + lam) / z ^ 2 := by
  grind

/-- For positive lam and nv, the expression 1 − 1/[√(1 + lam + ε²) + 2ε·nv]² for the Kratzer levels, in units of hc·a₀, equals lam/(1 + lam) at ε = 0. -/
theorem kratzer_level_formula_at_zero_epsilon (lam nv : ℝ) (hlam : 0 < lam) (hnv : 0 < nv)
    (hne : (√(1 + lam + 0 ^ 2) + 2 * 0 * nv) ^ 2 ≠ 0) :
    1 - 1 / (√(1 + lam + 0 ^ 2) + 2 * 0 * nv) ^ 2 = lam / (1 + lam) := by
  grind

end CentrifugalDistortionConstantsOfADiatomic
